import Mathlib

/-!
# Gaussian jitter and the harmonics of the rounding bias in photon timing

A time-to-digital converter reports each photon arrival time as the middle of its bin; the bins have fixed edges and common width w. Before rounding, each arrival has independent zero-mean Gaussian jitter of standard deviation sg. Background counts, dark counts and dead time are neglected. The bias of the histogram centroid, as a function of the true arrival time, is the sawtooth rounding error smoothed by the jitter density. Harmonic number n of the sawtooth, at angular frequency 2πn/w, is thereby multiplied by the Fourier transform of that density, G(om) = exp(−sg²·om²/2), where om is angular frequency. With q = exp(−2π²·sg²/w²), this factor is q^(n²). To bound the harmonics n ≥ 2 by a geometric series, the exponent n² is compared with 4 + 5(n − 2). In the theorems all variables, including n, are positive real numbers.
-/

open Real

namespace GaussianJitterAndTheHarmonicsOf

/-- At positive angular frequency om, the derivative of the Gaussian factor exp(−sg²·om²/2) with respect to om equals −sg²·om times the factor itself. -/
theorem gaussian_damping_factor_deriv (om sg : ℝ) (hom : 0 < om) (hsg : 0 < sg) :
    deriv (fun om ↦ exp ((-sg ^ 2) * om ^ 2 / 2)) om = (-sg ^ 2) * om * exp ((-sg ^ 2) * om ^ 2 / 2) := by
  have hder : HasDerivAt (fun om ↦ exp ((-sg ^ 2) * om ^ 2 / 2)) _ om :=
    ((((hasDerivAt_id' _).fun_pow 2).const_mul (-sg ^ 2)).div_const 2).exp
  rw [hder.deriv]
  ring

/-- At the angular frequency 2πn/w of harmonic n, the Gaussian factor exp(−sg²·om²/2) equals exp(−2π²·n²·sg²/w²). -/
theorem gaussian_damping_factor_at_harmonic (w sg n : ℝ) (hw : 0 < w) (hsg : 0 < sg) (hn : 0 < n) :
    exp ((-sg ^ 2) * (2 * π * n / w) ^ 2 / 2) = exp ((-2) * π ^ 2 * n ^ 2 * sg ^ 2 / w ^ 2) := by
  ring

/-- The exponent n² of harmonic n minus the linear comparison exponent 4 + 5(n − 2) equals (n − 2)(n − 3). -/
theorem harmonic_exponent_sub_linear_exponent_factorization (n : ℝ) (hn : 0 < n) :
    n ^ 2 - (4 + 5 * (n - 2)) = (n - 2) * (n - 3) := by
  ring

end GaussianJitterAndTheHarmonicsOf
